import Mathlib

/-!
# Density of states at the Fermi surface of a Fermi liquid in three and two dimensions

Consider electrons forming a homogeneous, isotropic, unpolarised normal Fermi liquid. There are as many quasiparticles as electrons, and in the ground state they fill all momenta up to the Fermi momentum, written p. The symbol hb is the reduced Planck constant ħ. Each of the two spin directions has one state per phase-space volume (2πħ)ᵈ in d dimensions, so the number density is n = 2(4π/3)p³/(2πħ)³ in three dimensions and n = 2πp²/(2πħ)² in two. The symbol ms is the effective mass m*, defined so that p/ms is the slope of the quasiparticle energy with respect to momentum at the Fermi surface. The density of states there, N₀, per unit energy and volume (or area) with both spins included, is dn/dp divided by this slope. The theorems evaluate this quotient for positive p, hb and ms.
-/

open Real

namespace DensityOfStatesAtTheFermi

/-- In three dimensions, the derivative of the density 2(4π/3)p³/(2πħ)³ with respect to the Fermi momentum p, divided by the energy slope p/m*, equals m*p/(π²ħ³). -/
theorem fermi_surface_density_of_states_three_dim (p hb ms : ℝ) (hp : 0 < p) (hhb : 0 < hb) (hms : 0 < ms) :
    deriv (fun p ↦ 2 * (4 * π / 3) * p ^ 3 / (2 * π * hb) ^ 3) p / (p / ms) = ms * p / (π ^ 2 * hb ^ 3) := by
  have hder : HasDerivAt (fun p ↦ 2 * (4 * π / 3) * p ^ 3 / (2 * π * hb) ^ 3) _ p :=
    (((hasDerivAt_id' _).fun_pow 3).const_mul (2 * (4 * π / 3))).div_const ((2 * π * hb) ^ 3)
  rw [hder.deriv]
  field_simp
  ring

/-- In two dimensions, the derivative of the density 2πp²/(2πħ)² with respect to the Fermi momentum p, divided by the energy slope p/m*, equals m*/(πħ²). -/
theorem fermi_surface_density_of_states_two_dim (p hb ms : ℝ) (hp : 0 < p) (hhb : 0 < hb) (hms : 0 < ms) :
    deriv (fun p ↦ 2 * π * p ^ 2 / (2 * π * hb) ^ 2) p / (p / ms) = ms / (π * hb ^ 2) := by
  have hder : HasDerivAt (fun p ↦ 2 * π * p ^ 2 / (2 * π * hb) ^ 2) _ p :=
    (((hasDerivAt_id' _).fun_pow 2).const_mul (2 * π)).div_const ((2 * π * hb) ^ 2)
  rw [hder.deriv]
  field_simp
  ring

end DensityOfStatesAtTheFermi
